import Mathlib

/-!
# Melting of amorphous silicon: Gibbs energies and melting point depression

Silicon at constant pressure is modelled with three phases: crystal, amorphous solid and liquid. The crystal melts at the temperature tm, where it and the liquid have equal molar Gibbs energies. The temperature is t. The molar enthalpy of the liquid minus that of the crystal is hl, and the molar enthalpy of the amorphous solid minus that of the crystal is ha. The molar entropy of the amorphous solid minus that of the crystal is sa. These differences are taken as independent of temperature, and so is the molar entropy of the liquid minus that of the crystal, which is hl/tm. Relative to the crystal, the molar Gibbs energy is therefore hl·(1 − t/tm) for the liquid and ha − t·sa for the amorphous solid.
-/

open Real

namespace MeltingOfAmorphousSiliconGibbsEnergies

/-- For the molar Gibbs energy of the liquid minus that of the crystal, divided by temperature, the derivative with respect to temperature times −t² equals the enthalpy difference hl. -/
theorem gibbs_helmholtz_liquid_crystal (t tm hl : ℝ) (ht : 0 < t) (htm : 0 < tm) (hhl : 0 < hl) :
    (-t ^ 2) * deriv (fun t ↦ hl * (1 - t / tm) / t) t = hl := by
  have hder : HasDerivAt (fun t ↦ hl * (1 - t / tm) / t) _ t :=
    ((((hasDerivAt_id' _).div_const tm).const_sub 1).const_mul hl).fun_div (hasDerivAt_id' _) (by positivity)
  rw [hder.deriv]
  field_simp
  ring

/-- For the molar Gibbs energy of the liquid minus that of the amorphous solid, divided by temperature, the derivative with respect to temperature times −t² equals the enthalpy difference hl − ha. -/
theorem gibbs_helmholtz_liquid_amorphous (t tm hl ha sa : ℝ) (ht : 0 < t) (htm : 0 < tm) (hhl : 0 < hl) (hha : 0 < ha)
    (hsa : 0 < sa) :
    (-t ^ 2) * deriv (fun t ↦ (hl - ha - t * (hl / tm - sa)) / t) t = hl - ha := by
  have hder : HasDerivAt (fun t ↦ (hl - ha - t * (hl / tm - sa)) / t) _ t :=
    (((hasDerivAt_id' _).mul_const (hl / tm - sa)).const_sub (hl - ha)).fun_div (hasDerivAt_id' _) (by positivity)
  rw [hder.deriv]
  field_simp
  ring

/-- The crystal's melting temperature minus the temperature tm·(1 − ha/hl)/(1 − sa·tm/hl), at which the amorphous and liquid Gibbs energies cross, equals a quotient. Its numerator is the molar Gibbs energy of the amorphous solid relative to the crystal at tm, and its denominator is the molar entropy of the liquid minus that of the amorphous solid. -/
theorem amorphous_melting_point_depression (tm hl ha sa : ℝ) (htm : 0 < tm) (hhl : 0 < hl) (hha : 0 < ha) (hsa : 0 < sa)
    (hne : 1 - sa * tm / hl ≠ 0) (hne1 : hl / tm - sa ≠ 0) :
    tm - tm * (1 - ha / hl) / (1 - sa * tm / hl) = (ha - tm * sa) / (hl / tm - sa) := by
  grind

end MeltingOfAmorphousSiliconGibbsEnergies
